import Mathlib

/-!
# Rim speed of a hole in a uniformly expanding liquid sheet

A flat, inviscid liquid sheet (density ρ, surface tension σ, uniform thickness h ∝ 1/t²) expands with radial velocity u = r/t. Here r is the distance from the centre, and tt is the time t since the expansion's origin. A circular hole opens at t₀. Its initially massless rim, of radius R, collects liquid at relative speed w = dR/dt−u.

With the local Taylor–Culick speed v = √(2σ/(ρh)), define W = w/v, y = R/(vt) and z = (t−t₀)/t. Kinematics and momentum balance give (1−z)y′ = W−y and y[(1−z)W′+2W] = 2(1−W²), where primes denote d/dz, with y=0 and W=1 at z=0.

cW1, cW2, cW3, cW4 are the coefficients of z, z², z³, z⁴ in W; cy2, cy3, cy4 are those of z², z³, z⁴ in y = z+…. Their order-by-order relations are taken as hypotheses. Whole is the series for W truncated after z⁴.
-/

open Real

namespace RimSpeedOfAHoleIn

/-- For positive radius and time, the radial velocity u = r/t satisfies ∂u/∂t = −u ∂u/∂r, the equation of motion of a sheet with no net force on its elements. -/
theorem expansion_flow_satisfies_force_free_momentum_equation (r tt : ℝ) (hr : 0 < r) (htt : 0 < tt) :
    deriv (fun tt ↦ r / tt) tt = (-(r / tt)) * deriv (fun r ↦ r / tt) r := by
  have hder1 : HasDerivAt (fun tt ↦ r / tt) _ tt :=
    (hasDerivAt_const _ r).fun_div (hasDerivAt_id' _) (by positivity)
  have hder2 : HasDerivAt (fun r ↦ r / tt) _ r :=
    (hasDerivAt_id' _).div_const tt
  rw [hder1.deriv, hder2.deriv]
  ring

/-- Given the order-by-order relations among the coefficients for a circular hole, the series for the ratio of the rim's relative speed to the local Taylor–Culick speed, truncated after fourth order, is 1 − 2z/5 + z²/15 + 4z³/225 + 109z⁴/13500. -/
theorem hole_rim_speed_ratio_fourth_order_series (z cW1 cy2 cW2 cy3 cW3 cy4 cW4 Whole : ℝ) (hz : 0 < z) (ecW1 : cW1 = (-2) / (2 * 2 + 1))
    (ecy2 : cy2 = cW1 / 2)
    (ecW2 : cW2 = (-(cW1 + cy2 * (cW1 + 2) + 2 * cW1 ^ 2)) / (2 + 2 * 2))
    (ecy3 : cy3 = (cW2 + cy2) / 3)
    (ecW3 : cW3 = (-(cy2 * (2 * cW2 + cW1) + cy3 * (cW1 + 2) + 4 * cW1 * cW2)) / (3 + 2 * 2))
    (ecy4 : cy4 = (cW3 + 2 * cy3) / 4)
    (ecW4 : cW4 = (cW3 - 3 * cy2 * cW3 - cy3 * (2 * cW2 + cW1) - cy4 * (cW1 + 2) - 2 * (2 * cW1 * cW3 + cW2 ^ 2)) / (4 + 2 * 2))
    (eWhole : Whole = 1 + cW1 * z + cW2 * z ^ 2 + cW3 * z ^ 3 + cW4 * z ^ 4) :
    Whole = 1 - 2 * z / 5 + z ^ 2 / 15 + 4 * z ^ 3 / 225 + 109 * z ^ 4 / 13500 := by
  subst eWhole ecW4 ecy4 ecW3 ecy3 ecW2 ecy2 ecW1
  ring

end RimSpeedOfAHoleIn
